import Mathlib

/-!
# Hydroxyl coverage and the equilibrium constant of amine exchange on GaN

On a model GaN surface in ammonia with water vapour, each site carries either one amine or one hydroxyl group. The groups exchange by M–NH₂ + H₂O ⇌ M–OH + NH₃. The gases are taken as ideal, at fixed partial pressures p_N of ammonia and p_W of water, and the sites as equivalent and independent. At equilibrium, the exchange constant K then follows from the coverage by ln K = ln(t/(1 − t)) + ln(p_N/p_W). Here t is the fraction of sites that carry hydroxyl, and 1 − t is the fraction that carry amine. To first order, a small standard error s of t gives ln K the error s/(t(1 − t)).
-/

open Real

namespace HydroxylCoverageAndTheEquilibriumConstant

/-- The derivative of the logarithm of the hydroxyl-to-amine ratio with respect to the hydroxyl fraction is one divided by the product of the two fractions. -/
theorem deriv_log_hydroxyl_amine_ratio (t : ℝ) (ht : 0 < t) (hne : 1 - t ≠ 0) (hne1 : t * (1 - t) ≠ 0) :
    deriv (fun t ↦ log (t / (1 - t))) t = 1 / (t * (1 - t)) := by
  have hder : HasDerivAt (fun t ↦ log (t / (1 - t))) _ t :=
    ((hasDerivAt_id' _).fun_div ((hasDerivAt_id' _).const_sub 1) hne).log (by positivity)
  rw [hder.deriv]
  field_simp
  ring

/-- The product of the hydroxyl and amine fractions equals one quarter minus the square of the hydroxyl fraction's deviation from one half. -/
theorem hydroxyl_amine_product_eq_quarter_sub_sq (t : ℝ) (ht : 0 < t) :
    t * (1 - t) = 1 / 4 - (t - 1 / 2) ^ 2 := by
  ring

end HydroxylCoverageAndTheEquilibriumConstant
